import Mathlib

/-!
# Division of bias acceleration between hole capture and emission at a trap in SiON

A hole trap in a SiON layer exchanges holes with a Si p-channel. The neutral and charged states are equally curved parabolas in one classical lattice coordinate, with bias-independent relaxation energy er. The energy difference d is the charged minimum minus the neutral minimum. The crossing lies (er + d)²/(4·er) above the neutral minimum: this is the capture barrier. For weak coupling, the capture and emission coefficients (per occupied and empty channel state, respectively) equal a common bias-independent prefactor times exp(−barrier/th), where th = k_BT.

The voltage v is the potential at the channel interface minus that at the gate interface. Without space charge in the uniform layer, d = b − l·v. Here b is the energy difference at zero voltage, and l = e·x/t is the elementary charge times the trap's depth x from the channel divided by the layer thickness t.
-/

open Real

namespace DivisionOfBiasAccelerationBetweenHole

/-- The capture barrier minus the energy difference d, which is the emission barrier, equals (er − d)²/(4·er). -/
theorem emission_barrier_from_capture_barrier (er d : ℝ) (her : 0 < er) :
    (er + d) ^ 2 / (4 * er) - d = (er - d) ^ 2 / (4 * er) := by
  field_simp
  ring

/-- At fixed relaxation energy, the derivative of the capture barrier with respect to the energy difference d is (1 + d/er)/2. -/
theorem capture_barrier_slope_in_energy_difference (er d : ℝ) (her : 0 < er) :
    deriv (fun d ↦ (er + d) ^ 2 / (4 * er)) d = (1 + d / er) / 2 := by
  have hder : HasDerivAt (fun d ↦ (er + d) ^ 2 / (4 * er)) _ d :=
    (((hasDerivAt_id' _).const_add er).fun_pow 2).div_const (4 * er)
  rw [hder.deriv]
  field_simp
  ring

/-- At fixed relaxation energy, the derivative of the emission barrier with respect to the energy difference d is −(1 − d/er)/2. -/
theorem emission_barrier_slope_in_energy_difference (er d : ℝ) (her : 0 < er) :
    deriv (fun d ↦ (er - d) ^ 2 / (4 * er)) d = (-(1 - d / er)) / 2 := by
  have hder : HasDerivAt (fun d ↦ (er - d) ^ 2 / (4 * er)) _ d :=
    (((hasDerivAt_id' _).const_sub er).fun_pow 2).div_const (4 * er)
  rw [hder.deriv]
  field_simp
  ring

/-- At positive voltage, the exponent of the capture coefficient, −(capture barrier)/th, has the derivative (l/(2·th))·(1 + d/er) with respect to v, where d = b − l·v. -/
theorem capture_exponent_slope_in_voltage (th er v l b : ℝ) (hth : 0 < th) (her : 0 < er) (hv : 0 < v) (hl : 0 < l) :
    deriv (fun v ↦ (-(er + b - l * v) ^ 2) / (4 * er * th)) v = l / (2 * th) * (1 + (b - l * v) / er) := by
  have hder : HasDerivAt (fun v ↦ (-(er + b - l * v) ^ 2) / (4 * er * th)) _ v :=
    ((((hasDerivAt_id' _).const_mul l).const_sub (er + b)).fun_pow 2).fun_neg.div_const (4 * er * th)
  rw [hder.deriv]
  field_simp
  ring

/-- At positive voltage, minus the derivative with respect to v of the exponent of the emission coefficient, −(emission barrier)/th, equals (l/(2·th))·(1 − d/er), where d = b − l·v. -/
theorem negative_emission_exponent_slope_in_voltage (th er v l b : ℝ) (hth : 0 < th) (her : 0 < er) (hv : 0 < v) (hl : 0 < l) :
    -deriv (fun v ↦ (-(er - b + l * v) ^ 2) / (4 * er * th)) v = l / (2 * th) * (1 - (b - l * v) / er) := by
  have hder : HasDerivAt (fun v ↦ (-(er - b + l * v) ^ 2) / (4 * er * th)) _ v :=
    ((((hasDerivAt_id' _).const_mul l).const_add (er - b)).fun_pow 2).fun_neg.div_const (4 * er * th)
  rw [hder.deriv]
  field_simp
  ring

end DivisionOfBiasAccelerationBetweenHole
